import Mathlib

/-!
# Landau free energy with a cubic invariant: the Eg strain of a cubic crystal

In Landau theory, a uniform order parameter of magnitude t along a fixed direction has free energy density F = At²/2 + f3·t³ + f4·t⁴, measured from the parent phase. A depends linearly on temperature; f3 and f4 are the cubic and quartic terms evaluated at the unit direction.

For the Eg strain of a cubic crystal, sxx, syy, szz are the diagonal logarithmic strains, with shear and trace held at zero. The order parameter has components e2 = (sxx − syy)/√2 and e3 = (2szz − sxx − syy)/√6. C11 and C12 are the cubic phase's elastic constants. The free energy density is taken as

F = A(e2² + e3²)/2 + b(e3³ − 3e3·e2²)/3 + q(e2² + e3²)²/4,

with b, q > 0, favouring a shortened tetragonal axis. The first-order transition occurs at A = 2b²/(9q), where the strain magnitude jumps by η_c = 2b/(3q).
-/

open Real

namespace LandauFreeEnergyWithACubic

/-- For positive t, A, f3 and f4, the free energy along a fixed direction equals t²[f4(t + f3/(2f4))² + A/2 − f3²/(4f4)]. -/
theorem free_energy_completed_square (t A f3 f4 : ℝ) (ht : 0 < t) (hA : 0 < A) (hf3 : 0 < f3) (hf4 : 0 < f4) :
    A * t ^ 2 / 2 + f3 * t ^ 3 + f4 * t ^ 4 = t ^ 2 * (f4 * (t + f3 / (2 * f4)) ^ 2 + A / 2 - f3 ^ 2 / (4 * f4)) := by
  field_simp
  ring

/-- For a traceless diagonal strain, the cubic invariant e3³ − 3e3·e2² equals 3√6 times the product of the three diagonal strains. -/
theorem cubic_invariant_eq_product_of_diagonal_strains (e2 e3 sxx syy szz : ℝ) (esxx : sxx = (-e3) / √6 + e2 / √2)
    (esyy : syy = (-e3) / √6 - e2 / √2) (eszz : szz = 2 * e3 / √6) :
    3 * √6 * sxx * syy * szz = e3 ^ 3 - 3 * e3 * e2 ^ 2 := by
  subst eszz esyy esxx
  grind

/-- For a traceless diagonal strain and positive C11 and C12, the quadratic elastic energy density of a cubic crystal equals (C11 − C12)(e2² + e3²)/2. -/
theorem elastic_energy_of_traceless_diagonal_strain (e2 e3 C11 C12 sxx syy szz : ℝ) (hC11 : 0 < C11) (hC12 : 0 < C12)
    (esxx : sxx = (-e3) / √6 + e2 / √2) (esyy : syy = (-e3) / √6 - e2 / √2)
    (eszz : szz = 2 * e3 / √6) :
    C11 * (sxx ^ 2 + syy ^ 2 + szz ^ 2) / 2 + C12 * (sxx * syy + syy * szz + szz * sxx) = (C11 - C12) * (e2 ^ 2 + e3 ^ 2) / 2 := by
  subst eszz esyy esxx
  grind

/-- At A = 2b²/(9q), the tetragonal state with e2 = 0 and e3 = −2b/(3q) has zero free energy, the same as the cubic phase. -/
theorem tetragonal_and_cubic_free_energies_equal_at_transition (b q : ℝ) (hb : 0 < b) (hq : 0 < q) :
    2 * b ^ 2 / (9 * q) * (0 ^ 2 + ((-2) * b / (3 * q)) ^ 2) / 2 + b * (((-2) * b / (3 * q)) ^ 3 - 3 * ((-2) * b / (3 * q)) * 0 ^ 2) / 3 + q * (0 ^ 2 + ((-2) * b / (3 * q)) ^ 2) ^ 2 / 4 = 0 := by
  field_simp
  ring

/-- At A = 2b²/(9q), the state with e2 = 0 and e3 = −b/(3q), halfway between the cubic and tetragonal states, has free energy density q·η_c⁴/64, where η_c = 2b/(3q). -/
theorem free_energy_at_half_the_strain_jump (b q : ℝ) (hb : 0 < b) (hq : 0 < q) :
    2 * b ^ 2 / (9 * q) * (0 ^ 2 + ((-b) / (3 * q)) ^ 2) / 2 + b * (((-b) / (3 * q)) ^ 3 - 3 * ((-b) / (3 * q)) * 0 ^ 2) / 3 + q * (0 ^ 2 + ((-b) / (3 * q)) ^ 2) ^ 2 / 4 = q * (2 * b / (3 * q)) ^ 4 / 64 := by
  ring

end LandauFreeEnergyWithACubic
